import Mathlib

/-!
# Relativistic shift of the ionisation energy of a core-penetrating valence electron

A valence electron penetrates the static core of an ion. In atomic units, Zs is the nuclear charge, zs the net charge of nucleus plus core, al the fine-structure constant, v the effective quantum number, ell the orbital quantum number, and k = j+1/2, with j the total angular momentum. Relativity raises the ionisation energy from I₀ = zs²/(2v²) to I = I₀+ΔI.

These results of matching inner and outer wave functions are assumed. At leading order, ΔI = al²Zs²C²/(4k), with squared inner amplitude C² = 2zs²/v³. Corrections multiply this by f(1+S), where f is a transit-time factor and the screening correction S is k/(4πZs²) times a radial integral. To all orders in Zs·al, neglecting these corrections, I/I₀ = ((k+t)/(t+g))², where t = v−k and g = √(k²−(Zs·al)²). In the fine-structure theorem, g instead means −S/k, which is common to both levels j = ell±1/2.
-/

open Real

namespace RelativisticShiftOfTheIonisationEnergy

/-- The leading shift al²Zs²C²/(4k), with C² = 2zs²/v³, divided by the nonrelativistic ionisation energy zs²/(2v²) equals (Zs·al)²/(v·k). The net charge zs cancels. -/
theorem leading_relative_shift_independent_of_net_charge (k v Zs zs al : ℝ) (hk : 0 < k) (hv : 0 < v) (hZs : 0 < Zs) (hzs : 0 < zs) (hal : 0 < al) :
    al ^ 2 * Zs ^ 2 * (2 * zs ^ 2 / v ^ 3) / (4 * k) / (zs ^ 2 / (2 * v ^ 2)) = (Zs * al) ^ 2 / (v * k) := by
  field_simp
  ring

/-- For t = v − k > 0, the derivative of the ratio I/I₀ = ((k+t)/(t+g))² with respect to g at g = 0, the formal strong-coupling limit Zs·al = k, is −2/t times the ratio's value ((k+t)/t)² there. -/
theorem ionisation_ratio_slope_at_strong_coupling_limit (t k : ℝ) (ht : 0 < t) (hk : 0 < k) (hne : t + 0 ≠ 0) :
    deriv (fun g ↦ ((k + t) / (t + g)) ^ 2) 0 = (-((k + t) / t) ^ 2) * 2 / t := by
  have hder : HasDerivAt (fun g ↦ ((k + t) / (t + g)) ^ 2) _ 0 :=
    ((hasDerivAt_const _ (k + t)).fun_div ((hasDerivAt_id' _).const_add t) (by positivity)).fun_pow 2
  rw [hder.deriv]
  ring

/-- With S = −g·k, the factor (1+S)/(2k) of the shift at k = ell (j = ell − 1/2) minus the same factor at k = ell + 1 (j = ell + 1/2) equals 1/(2·ell·(ell+1)), independent of the screening coefficient g. -/
theorem screening_cancels_in_fine_structure_splitting (g ell : ℝ) (hg : 0 < g) (hell : 0 < ell) :
    (1 - g * ell) / (2 * ell) - (1 - g * (ell + 1)) / (2 * (ell + 1)) = 1 / (2 * ell * (ell + 1)) := by
  field_simp
  ring

end RelativisticShiftOfTheIonisationEnergy
